import Mathlib

/-!
# Steady-state sputter yields of Ti and Al in a site model of TiAlN

Homogeneous Ti₁₋ₓAlₓN is sputtered by Cs⁺ ions; x is the bulk Al fraction on the metal sublattice. An impact on a surface metal site ejects its occupant with probability sT for Ti or sA for Al. The vacancy is refilled from the bulk, by Ti with probability 1 − x and by Al with probability x. Per impact, the occupant thus changes from Ti to Al with probability p = x·sT and from Al to Ti with probability q = (1 − x)·sA. Their sum Dm = p + q is assumed nonzero. The steady-state probabilities that the site holds Ti or Al, thT = q/Dm and thA = p/Dm, balance these changes and are taken as premises. A yield is the mean number of atoms ejected per impact, and Ym = sT·sA/Dm is the total metal yield.
-/

open Real

namespace SteadyStateSputterYieldsOfTi

/-- The steady-state Ti yield, the ejection probability sT times the Ti occupation thT, equals the total metal yield Ym times the bulk Ti fraction 1 − x on the metal sublattice. -/
theorem ti_yield_eq_metal_yield_mul_bulk_fraction (x sT sA p q Dm Ym thT : ℝ) (hx : 0 < x) (hsT : 0 < sT) (hsA : 0 < sA) (hne : Dm ≠ 0)
    (ep : p = x * sT) (eq : q = (1 - x) * sA) (eDm : Dm = p + q) (eYm : Ym = sT * sA / Dm)
    (ethT : thT = q / Dm) :
    sT * thT = Ym * (1 - x) := by
  subst ethT eYm eDm eq ep
  ring

/-- The steady-state Al yield, the ejection probability sA times the Al occupation thA, equals the total metal yield Ym times the bulk Al fraction x on the metal sublattice. -/
theorem al_yield_eq_metal_yield_mul_bulk_fraction (x sT sA p q Dm Ym thA : ℝ) (hx : 0 < x) (hsT : 0 < sT) (hsA : 0 < sA) (hne : Dm ≠ 0)
    (ep : p = x * sT) (eq : q = (1 - x) * sA) (eDm : Dm = p + q) (eYm : Ym = sT * sA / Dm)
    (ethA : thA = p / Dm) :
    sA * thA = Ym * x := by
  subst ethA eYm eDm eq ep
  ring

end SteadyStateSputterYieldsOfTi
